import Mathlib

/-!
# Annihilation of threading dislocations with unequal populations in a germanium layer

A model germanium layer on silicon contains two families of threading dislocations with opposite Burgers vectors and uniform areal densities a ≥ b. Two threads of opposite family disappear when they meet, and threads are not otherwise created or lost, so that da/dt = db/dt = −K·a·b during an anneal. The rate coefficient K is constant, and the imbalance D = a − b is conserved.

In the theorems, t is the anneal time, bI is the initial density of the minority family, and aI = bI + D is that of the majority family. The symbols aT and bT are the closed-form expressions for the two densities at time t:

aT = D·aI / (aI − bI·exp(−K·D·t)),
bT = D·bI·exp(−K·D·t) / (aI − bI·exp(−K·D·t)).

Both theorems assume that bI, D, K and t are positive and that the common denominator is nonzero.
-/

open Real

namespace AnnihilationOfThreadingDislocationsWithUnequal

/-- The closed-form density of the majority family satisfies its annihilation rate equation: its derivative with respect to the time t equals −K·aT·bT. -/
theorem majority_density_satisfies_rate_equation (bI D K t aI aT bT : ℝ) (hbI : 0 < bI) (hD : 0 < D) (hK : 0 < K) (ht : 0 < t)
    (hne : aI - bI * exp ((-K) * D * t) ≠ 0) (hne1 : bI + D - bI * exp ((-K) * D * t) ≠ 0)
    (eaI : aI = bI + D) (eaT : aT = D * aI / (aI - bI * exp ((-K) * D * t)))
    (ebT : bT = D * bI * exp ((-K) * D * t) / (aI - bI * exp ((-K) * D * t))) :
    deriv (fun t ↦ D * (bI + D) / (bI + D - bI * exp ((-K) * D * t))) t = (-K) * aT * bT := by
  subst ebT eaT eaI
  have hder : HasDerivAt (fun t ↦ D * (bI + D) / (bI + D - bI * exp ((-K) * D * t))) _ t :=
    (hasDerivAt_const _ (D * (bI + D))).fun_div ((((hasDerivAt_id' _).const_mul ((-K) * D)).exp.const_mul bI).const_sub (bI + D)) hne1
  rw [hder.deriv]
  field_simp
  ring

/-- The closed-form density of the minority family satisfies its annihilation rate equation: its derivative with respect to the time t equals −K·aT·bT. -/
theorem minority_density_satisfies_rate_equation (bI D K t aI aT bT : ℝ) (hbI : 0 < bI) (hD : 0 < D) (hK : 0 < K) (ht : 0 < t)
    (hne : aI - bI * exp ((-K) * D * t) ≠ 0) (hne1 : bI + D - bI * exp ((-K) * D * t) ≠ 0)
    (eaI : aI = bI + D) (eaT : aT = D * aI / (aI - bI * exp ((-K) * D * t)))
    (ebT : bT = D * bI * exp ((-K) * D * t) / (aI - bI * exp ((-K) * D * t))) :
    deriv (fun t ↦ D * bI * exp ((-K) * D * t) / (bI + D - bI * exp ((-K) * D * t))) t = (-K) * aT * bT := by
  subst ebT eaT eaI
  have hder : HasDerivAt (fun t ↦ D * bI * exp ((-K) * D * t) / (bI + D - bI * exp ((-K) * D * t))) _ t :=
    (((hasDerivAt_id' _).const_mul ((-K) * D)).exp.const_mul (D * bI)).fun_div ((((hasDerivAt_id' _).const_mul ((-K) * D)).exp.const_mul bI).const_sub (bI + D)) hne1
  rw [hder.deriv]
  field_simp
  ring

end AnnihilationOfThreadingDislocationsWithUnequal
